import Mathlib

/-!
# Sellmeier Terms and the Group Index of a Glass

An isotropic, non-magnetic, passive glass responds linearly, locally and causally to light of angular frequency w. The light lies in a transparency window, and the absorption is concentrated in narrow lines outside it. In the Kramers-Kronig integral, s is the angular frequency over which the absorption is integrated. The vacuum wavelength of the light is y, and that of an absorption line is z.

For light far from one ultraviolet line at shorter wavelength and one infrared line at longer wavelength, the refractive index is approximated by n = a + b/y² − k·y², with positive constants a, b and k. Here y = g/w, where g is 2π times the speed of light in vacuum. The group index is the derivative of w·n with respect to w.
-/

open Real

namespace SellmeierTermsAndTheGroupIndex

/-- For positive frequencies s ≠ w, the terms 1/(s − w) and 1/(s + w) add up to the Kramers-Kronig kernel 2s/(s² − w²). -/
theorem kramers_kronig_kernel_from_folded_frequencies (s w : ℝ) (hs : 0 < s) (hw : 0 < w) (hne : s - w ≠ 0) (hne1 : s ^ 2 - w ^ 2 ≠ 0) :
    1 / (s - w) + 1 / (s + w) = 2 * s / (s ^ 2 - w ^ 2) := by
  field_simp
  ring

/-- Away from the absorption line (y ≠ z), the line's resonance factor written with inverse squares of the wavelengths equals the Sellmeier factor y²/(y² − z²). -/
theorem sellmeier_factor_from_inverse_square_wavelengths (y z : ℝ) (hy : 0 < y) (hz : 0 < z) (hne : 1 / z ^ 2 - 1 / y ^ 2 ≠ 0)
    (hne1 : y ^ 2 - z ^ 2 ≠ 0) :
    1 / z ^ 2 / (1 / z ^ 2 - 1 / y ^ 2) = y ^ 2 / (y ^ 2 - z ^ 2) := by
  field_simp

/-- For the three-term refractive index, written as a function of the angular frequency w, the group index is a + 3b·w²/g² + k·g²/w². -/
theorem group_index_of_three_term_index (w a b k g : ℝ) (hw : 0 < w) (ha : 0 < a) (hb : 0 < b) (hk : 0 < k) (hg : 0 < g) :
    deriv (fun w ↦ w * (a + b * w ^ 2 / g ^ 2 - k * g ^ 2 / w ^ 2)) w = a + 3 * b * w ^ 2 / g ^ 2 + k * g ^ 2 / w ^ 2 := by
  have hder : HasDerivAt (fun w ↦ w * (a + b * w ^ 2 / g ^ 2 - k * g ^ 2 / w ^ 2)) _ w :=
    (hasDerivAt_id' _).fun_mul ((((((hasDerivAt_id' _).fun_pow 2).const_mul b).div_const (g ^ 2)).const_add a).fun_sub ((hasDerivAt_const _ (k * g ^ 2)).fun_div ((hasDerivAt_id' _).fun_pow 2) (by positivity)))
  rw [hder.deriv]
  field_simp
  ring

end SellmeierTermsAndTheGroupIndex
